import Mathlib

/-!
# Sensitivity of fitted transistor pitch and break length to the row lengths

A logic gate with nine inputs is laid out in nine transistor columns of equal pitch. Each diffusion break adds a fixed extra length to the row, so a row with b breaks has the length 9 · pitch + b · (length per break). L1, L2 and L3 are the measured row lengths, all positive, of three layouts with 0, 2 and 4 breaks. An unweighted least-squares fit to them gives the pitch (5·L1 + 2·L2 − L3)/54 and the length per break (L3 − L1)/4. Both formulas are taken as given here. The derivatives are partial derivatives of these fitted values with respect to one row length, the others held fixed. The length per break does not contain L2, and its derivative with respect to L2 is written directly as 0.
-/

open Real

namespace SensitivityOfFittedTransistorPitchAnd

/-- The partial derivatives of the fitted pitch with respect to the three row lengths add up to 1/9. -/
theorem sum_of_pitch_sensitivities_eq_one_ninth (L1 L2 L3 : ℝ) (hL1 : 0 < L1) (hL2 : 0 < L2) (hL3 : 0 < L3) :
    deriv (fun L1 ↦ (5 * L1 + 2 * L2 - L3) / 54) L1 + deriv (fun L2 ↦ (5 * L1 + 2 * L2 - L3) / 54) L2 + deriv (fun L3 ↦ (5 * L1 + 2 * L2 - L3) / 54) L3 = 1 / 9 := by
  have hder1 : HasDerivAt (fun L1 ↦ (5 * L1 + 2 * L2 - L3) / 54) _ L1 :=
    ((((hasDerivAt_id' _).const_mul 5).add_const (2 * L2)).sub_const L3).div_const 54
  have hder2 : HasDerivAt (fun L2 ↦ (5 * L1 + 2 * L2 - L3) / 54) _ L2 :=
    ((((hasDerivAt_id' _).const_mul 2).const_add (5 * L1)).sub_const L3).div_const 54
  have hder3 : HasDerivAt (fun L3 ↦ (5 * L1 + 2 * L2 - L3) / 54) _ L3 :=
    ((hasDerivAt_id' _).const_sub (5 * L1 + 2 * L2)).div_const 54
  rw [hder1.deriv, hder2.deriv, hder3.deriv]
  ring

/-- The partial derivatives of the fitted length per break with respect to the three row lengths add up to zero. -/
theorem sum_of_break_length_sensitivities_eq_zero (L1 L3 : ℝ) (hL1 : 0 < L1) (hL3 : 0 < L3) :
    deriv (fun L1 ↦ (L3 - L1) / 4) L1 + 0 + deriv (fun L3 ↦ (L3 - L1) / 4) L3 = 0 := by
  have hder1 : HasDerivAt (fun L1 ↦ (L3 - L1) / 4) _ L1 :=
    ((hasDerivAt_id' _).const_sub L3).div_const 4
  have hder2 : HasDerivAt (fun L3 ↦ (L3 - L1) / 4) _ L3 :=
    ((hasDerivAt_id' _).sub_const L1).div_const 4
  rw [hder1.deriv, hder2.deriv]
  ring

end SensitivityOfFittedTransistorPitchAnd
